import Mathlib

/-!
# Oxygen back-diffusion against a nitrogen purge: zero-flux profile and pressure independence

Oxygen diffuses upstream from the outlet of a straight exhaust tube against a nitrogen purge. Assume steady plug flow of an ideal gas in the continuum regime, uniform temperature and pressure, and no buoyancy or reaction. The upstream oxygen flux is j = −c·uu·y − c·DD·dy/ds, where y is the oxygen mole fraction, c the total molar concentration, s the distance upstream from the outlet, uu the purge speed and DD the diffusion coefficient.

LL is the tube length, AA its cross-sectional area, pp the pressure, nn the molar purge flow and TT the product RT of gas constant and temperature, so the purge speed is nn·TT/(AA·pp). The diffusion coefficient is taken as CC/pp, with CC constant at fixed temperature. The axial Péclet number is Pe = uu·LL/DD. All variables in the theorems are positive.
-/

open Real

namespace OxygenBackDiffusionAgainstANitrogen

/-- For the oxygen profile exp(−uu·s/DD), normalized to its outlet value, −DD times its derivative with respect to s equals uu times the profile. Upstream diffusion thus balances downstream convection. -/
theorem exponential_profile_balances_diffusion_and_convection (s uu DD : ℝ) (hs : 0 < s) (huu : 0 < uu) (hDD : 0 < DD) :
    (-DD) * deriv (fun s ↦ exp ((-uu) * s / DD)) s = uu * exp ((-uu) * s / DD) := by
  have hder : HasDerivAt (fun s ↦ exp ((-uu) * s / DD)) _ s :=
    (((hasDerivAt_id' _).const_mul (-uu)).div_const DD).exp
  rw [hder.deriv]
  field_simp

/-- At fixed molar flow, temperature and tube geometry, the sum of the Péclet number (nn·TT/(AA·pp))·LL/(CC/pp) and the pressure pp has derivative 1 with respect to pp. The Péclet number thus contributes zero to this derivative. -/
theorem peclet_number_plus_pressure_has_unit_pressure_derivative (LL pp nn AA CC TT : ℝ) (hLL : 0 < LL) (hpp : 0 < pp) (hnn : 0 < nn) (hAA : 0 < AA)
    (hCC : 0 < CC) (hTT : 0 < TT) :
    deriv (fun pp ↦ nn * TT / (AA * pp) * LL / (CC / pp) + pp) pp = 1 := by
  have hder : HasDerivAt (fun pp ↦ nn * TT / (AA * pp) * LL / (CC / pp) + pp) _ pp :=
    ((((hasDerivAt_const _ (nn * TT)).fun_div ((hasDerivAt_id' _).const_mul AA) (by positivity)).mul_const LL).fun_div ((hasDerivAt_const _ CC).fun_div (hasDerivAt_id' _) (by positivity)) (by positivity)).fun_add (hasDerivAt_id' _)
  rw [hder.deriv]
  field_simp
  ring

end OxygenBackDiffusionAgainstANitrogen
